import Mathlib

/-!
# Curvature factors for short-time diffusion beneath a convex surface

A solute diffuses into a body whose smooth surface is held at a fixed concentration. At short times it occupies a thin layer beneath the surface. A point in this layer lies at depth x > 0, measured inward along the normal. The principal curvatures of the surface, k1 and k2, are counted positive where the body is convex, and both are positive here. Hm = (k1 + k2)/2 is the mean curvature and Kg = k1·k2 the Gaussian curvature. Jx = (1 − k1·x)(1 − k2·x) is the area factor, the ratio of an area element at depth x to the corresponding element at the surface. The abbreviation bet stands for (2·Kg − 4·Hm² + 2·Hm·Kg·x)/Jx. The factor 1 + Hm·x multiplies the concentration profile of a flat surface to correct it for curvature.
-/

open Real

namespace CurvatureFactorsForShortTimeDiffusion

/-- Where the area factor is nonzero, its derivative with respect to depth, divided by the area factor itself, equals −2 times the mean curvature plus x·bet. -/
theorem area_factor_deriv_div_area_factor (x k1 k2 Hm Jx Kg bet : ℝ) (hx : 0 < x) (hk1 : 0 < k1) (hk2 : 0 < k2) (hne : Jx ≠ 0)
    (eHm : Hm = (k1 + k2) / 2) (eJx : Jx = (1 - k1 * x) * (1 - k2 * x)) (eKg : Kg = k1 * k2)
    (ebet : bet = (2 * Kg - 4 * Hm ^ 2 + 2 * Hm * Kg * x) / Jx) :
    deriv (fun x ↦ (1 - k1 * x) * (1 - k2 * x)) x / Jx = (-2) * Hm + x * bet := by
  subst ebet eKg eJx eHm
  have hder : HasDerivAt (fun x ↦ (1 - k1 * x) * (1 - k2 * x)) _ x :=
    (((hasDerivAt_id' _).const_mul k1).const_sub 1).fun_mul (((hasDerivAt_id' _).const_mul k2).const_sub 1)
  rw [hder.deriv]
  grind

/-- The product of the profile correction 1 + Hm·x and the area factor is a cubic polynomial in the depth, whose linear term is −Hm·x. -/
theorem profile_correction_mul_area_factor (x k1 k2 Hm Jx Kg : ℝ) (hx : 0 < x) (hk1 : 0 < k1) (hk2 : 0 < k2)
    (eHm : Hm = (k1 + k2) / 2) (eJx : Jx = (1 - k1 * x) * (1 - k2 * x)) (eKg : Kg = k1 * k2) :
    (1 + Hm * x) * Jx = 1 - Hm * x + (Kg - 2 * Hm ^ 2) * x ^ 2 + Hm * Kg * x ^ 3 := by
  subst eKg eJx eHm
  ring

end CurvatureFactorsForShortTimeDiffusion
